import Mathlib

/-!
# Thermoelastic strain pulse below a suddenly heated surface

A cubic crystal with a stress-free (001) surface is heated suddenly. The temperature rise is ΔT·exp(−z/ζ) at depth z and then stays fixed. The crystal is initially at rest and unstrained, responds linearly and does not damp sound. A strain front runs inwards at the longitudinal sound speed v.

k1 and k2 are the elastic constants C₁₁ and C₁₂, and q is the Poisson ratio for uniaxial stress along the surface normal. With the linear expansion coefficient a, the strain scale is η₀ = aΔT(k1 + 2·k2)/k1.

In the strain theorem, x is the depth divided by ζ, and t is the time since heating multiplied by v/ζ. sb is the strain behind the front (x < t) divided by η₀, with extension positive. The displacement along the inward normal is divided by η₀ζ.
-/

open Real

namespace ThermoelasticStrainPulseBelowASuddenly

/-- For a Poisson ratio q = C₁₂/(C₁₁ + C₁₂), the ratio (1 + q)/(1 − q) equals (C₁₁ + 2C₁₂)/C₁₁. -/
theorem poisson_form_of_elastic_constant_ratio (k1 k2 q : ℝ) (hk1 : 0 < k1) (hk2 : 0 < k2) (hne : 1 - q ≠ 0) (eq : q = k2 / (k1 + k2)) :
    (1 + q) / (1 - q) = (k1 + 2 * k2) / k1 := by
  subst eq
  grind

/-- The derivative of the scaled displacement behind the front with respect to the scaled depth x is the scaled strain sb = exp(−x) + exp(−t)·(exp(x) − exp(−x))/2. -/
theorem strain_behind_front_from_displacement (x t sb : ℝ) (hx : 0 < x) (ht : 0 < t)
    (esb : sb = exp (-x) + exp (-t) * (exp x - exp (-x)) / 2) :
    deriv (fun x ↦ (exp (x - t) + exp (-(x + t))) / 2 - exp (-x)) x = sb := by
  subst esb
  have hder : HasDerivAt (fun x ↦ (exp (x - t) + exp (-(x + t))) / 2 - exp (-x)) _ x :=
    ((((hasDerivAt_id' _).sub_const t).exp.fun_add ((hasDerivAt_id' _).add_const t).fun_neg.exp).div_const 2).fun_sub (hasDerivAt_id' _).fun_neg.exp
  rw [hder.deriv]
  simp only [Real.exp_add, Real.exp_sub, Real.exp_neg]
  field_simp
  ring

end ThermoelasticStrainPulseBelowASuddenly
